import Mathlib

/-!
# Edge conditions for a bonded die under a shear push

An elastic die of length l, width w and thickness h is bonded to a rigid base by an elastic adhesive layer of thickness t. A force P, spread evenly over one edge face, pushes the die parallel to the base. The die carries a uniform axial stress over each cross-section and no transverse stress. The adhesive carries shear alone, set by the local die displacement; tilting and peel are left out.

E is Young's modulus of the die along the push and G the shear modulus of the adhesive. In the theorems, b = l·√(G/(E·h·t)), and x is the distance from the pushed edge divided by l, so x = 0 is the pushed edge and x = 1 the rear edge. The function b·cosh(b(1 − x))/sinh b is the die displacement along the push divided by P/S, where S = G·w·l/t is the shear stiffness of the whole layer.
-/

open Real

namespace EdgeConditionsForABondedDie

/-- At the pushed edge, the derivative of the scaled die displacement with respect to x is −b². -/
theorem neg_scaled_displacement_slope_at_pushed_edge (b : ℝ) (hb : 0 < b) :
    -deriv (fun x ↦ b * cosh (b * (1 - x)) / sinh b) 0 = b ^ 2 := by
  have hder : HasDerivAt (fun x ↦ b * cosh (b * (1 - x)) / sinh b) _ 0 :=
    ((((hasDerivAt_id' _).const_sub 1).const_mul b).cosh.const_mul b).div_const (sinh b)
  rw [hder.deriv]
  field_simp
  ring

/-- At the rear edge, the derivative of the scaled die displacement with respect to x is zero. -/
theorem scaled_displacement_slope_at_rear_edge_eq_zero (b : ℝ) (hb : 0 < b) :
    deriv (fun x ↦ b * cosh (b * (1 - x)) / sinh b) 1 = 0 := by
  have hder : HasDerivAt (fun x ↦ b * cosh (b * (1 - x)) / sinh b) _ 1 :=
    ((((hasDerivAt_id' _).const_sub 1).const_mul b).cosh.const_mul b).div_const (sinh b)
  rw [hder.deriv]
  norm_num

end EdgeConditionsForABondedDie
